import Mathlib

/-!
# Growth and survival of silicon hydride anions in a silane plasma

In a silane plasma, anions that start as SiH₃⁻ grow irreversibly, adding one silicon atom per reaction with SiH₄. Each anion grows at the constant rate g, the product of rate coefficient and monomer density. Growth and loss rates are the same at every size, lost anions do not return, and no new anions are supplied.

In the first theorem, the loss rate per anion at time t is v + w·t, so v is its initial value and w its constant rate of increase. The symbols q2 and q3 are the expected numbers of anions with exactly two and three completed additions, each divided by the initial number of anions.

In the second theorem, the loss rate is constant and tau is its reciprocal, the trapping time. The probability of completing n additions is then (1 + 1/(g·tau))⁻ⁿ.
-/

open Real

namespace GrowthAndSurvivalOfSiliconHydride

/-- For a loss rate that rises linearly in time, the expression for the population with three completed additions satisfies its rate equation. Its time derivative is the gain by growth from the population with two additions, minus the departures by growth and loss. -/
theorem population_balance_after_three_additions (g v w t q2 q3 : ℝ) (hg : 0 < g) (hv : 0 < v) (hw : 0 < w) (ht : 0 < t)
    (eq2 : q2 = (g * t) ^ 2 / 2 * exp ((-g) * t - v * t - w * t ^ 2 / 2))
    (eq3 : q3 = (g * t) ^ 3 / 6 * exp ((-g) * t - v * t - w * t ^ 2 / 2)) :
    deriv (fun t ↦ (g * t) ^ 3 / 6 * exp ((-g) * t - v * t - w * t ^ 2 / 2)) t = g * q2 - (g + v + w * t) * q3 := by
  subst eq3 eq2
  have hder : HasDerivAt (fun t ↦ (g * t) ^ 3 / 6 * exp ((-g) * t - v * t - w * t ^ 2 / 2)) _ t :=
    ((((hasDerivAt_id' _).const_mul g).fun_pow 3).div_const 6).fun_mul ((((hasDerivAt_id' _).const_mul (-g)).fun_sub ((hasDerivAt_id' _).const_mul v)).fun_sub ((((hasDerivAt_id' _).fun_pow 2).const_mul w).div_const 2)).exp
  rw [hder.deriv]
  ring

/-- The derivative of the logarithm of the survival probability with respect to the logarithm of the trapping time is n / (1 + g·tau). -/
theorem log_survival_sensitivity_to_trapping_time (g tau n : ℝ) (hg : 0 < g) (htau : 0 < tau) (hn : 0 < n) :
    tau * deriv (fun tau ↦ (-n) * log (1 + 1 / (g * tau))) tau = n / (1 + g * tau) := by
  have hder : HasDerivAt (fun tau ↦ (-n) * log (1 + 1 / (g * tau))) _ tau :=
    ((((hasDerivAt_const _ 1).fun_div ((hasDerivAt_id' _).const_mul g) (by positivity)).const_add 1).log (by positivity)).const_mul (-n)
  rw [hder.deriv]
  field_simp
  ring

end GrowthAndSurvivalOfSiliconHydride
